import Mathlib

/-!
# Screening layers at a doping step in a semiconductor

A semiconductor in equilibrium, with Boltzmann carriers, fully ionised dopants and uniform permittivity ε, has a doping step at x = 0. The potential ψ, zero where electron and hole densities are equal, obeys Poisson's equation ε d²ψ/dx² = q (2 nn sinh z − cc). Here q is the elementary charge, nn the intrinsic density, cc the net donor density on the side considered, z = ψ/V_T with thermal voltage V_T, and b that side's bulk value of z.

D is the right bulk potential minus the left. For D ≪ V_T, the linearised equation gives the potential, measured from the left bulk value, as Aa exp(x/Lm) for x < 0 and D − Bb exp(−x/Lp) for x > 0. Lm and Lp are the left and right screening lengths, Aa and Bb the potential differences across the respective layers.
-/

open Real

namespace ScreeningLayersAtADopingStep

/-- For positive Lm, Lp and D, the potential differences Aa = D Lm/(Lm + Lp) and Bb = D Lp/(Lm + Lp) across the two layers add up to the bulk potential difference D. -/
theorem layer_potential_differences_sum_to_bulk_difference (Lm Lp D Aa Bb : ℝ) (hLm : 0 < Lm) (hLp : 0 < Lp) (hD : 0 < D)
    (eAa : Aa = D * Lm / (Lm + Lp)) (eBb : Bb = D * Lp / (Lm + Lp)) :
    Aa + Bb = D := by
  subst eBb eAa
  field_simp

/-- For positive Lm, Lp and D, the left and right exponential potential profiles with amplitudes D Lm/(Lm + Lp) and D Lp/(Lm + Lp) have the same derivative with respect to x at the step x = 0. -/
theorem linearised_potential_slopes_match_at_step (Lm Lp D : ℝ) (hLm : 0 < Lm) (hLp : 0 < Lp) (hD : 0 < D) :
    deriv (fun x ↦ D * Lm / (Lm + Lp) * exp (x / Lm)) 0 = deriv (fun x ↦ D - D * Lp / (Lm + Lp) * exp ((-x) / Lp)) 0 := by
  have hder1 : HasDerivAt (fun x ↦ D * Lm / (Lm + Lp) * exp (x / Lm)) _ 0 :=
    ((hasDerivAt_id' _).div_const Lm).exp.const_mul (D * Lm / (Lm + Lp))
  have hder2 : HasDerivAt (fun x ↦ D - D * Lp / (Lm + Lp) * exp ((-x) / Lp)) _ 0 :=
    (((hasDerivAt_id' _).fun_neg.div_const Lp).exp.const_mul (D * Lp / (Lm + Lp))).const_sub D
  rw [hder1.deriv, hder2.deriv]
  field_simp
  ring

/-- For positive z, b, cc and nn, the derivative of 2 nn (cosh z − cosh b) − cc (z − b) with respect to the reduced potential z is 2 nn sinh z − cc, the bracket on the right-hand side of Poisson's equation. -/
theorem first_integral_expression_deriv_eq_poisson_source (z b cc nn : ℝ) (hz : 0 < z) (hb : 0 < b) (hcc : 0 < cc) (hnn : 0 < nn) :
    deriv (fun z ↦ 2 * nn * (cosh z - cosh b) - cc * (z - b)) z = 2 * nn * sinh z - cc := by
  have hder : HasDerivAt (fun z ↦ 2 * nn * (cosh z - cosh b) - cc * (z - b)) _ z :=
    (((hasDerivAt_id' _).cosh.sub_const (cosh b)).const_mul (2 * nn)).fun_sub (((hasDerivAt_id' _).sub_const b).const_mul cc)
  rw [hder.deriv]
  ring

end ScreeningLayersAtADopingStep
